import Mathlib

/-!
# Chlorine coverage of Si(100) for random and paired sites

Cl₂ dissociates on the dimers of a Si(100) surface that is initially free of chlorine. Each dimer has two sites, a molecule needs both of them free, and bound atoms do not desorb. The scaled dose is x = 2s₀Φt/N, with s₀ the dissociation probability at a free dimer, Φ the flux of molecules onto the surface, t the dose time and N the number of sites per area.

Two cases are compared. If the atoms are redistributed at random between arrivals, the occupied fraction of sites is x / (1 + x). If both atoms stay on the dimer that received them, it is 1 − exp(−x). The symbol q is the fraction of sites still free at the end of a dose with random redistribution, which corresponds to the scaled dose 1/q − 1.
-/

open Real

namespace ChlorineCoverageOfSiForRandom

/-- For randomly redistributed atoms, the derivative of the occupied fraction with respect to the scaled dose equals the square of the free fraction. -/
theorem random_site_coverage_rate_eq_free_fraction_sq (x : ℝ) (hx : 0 < x) :
    deriv (fun x ↦ x / (1 + x)) x = (1 - x / (1 + x)) ^ 2 := by
  have hder : HasDerivAt (fun x ↦ x / (1 + x)) _ x :=
    (hasDerivAt_id' _).fun_div ((hasDerivAt_id' _).const_add 1) (by positivity)
  rw [hder.deriv]
  field_simp
  ring

/-- For atoms that stay on their dimer, the derivative of the occupied fraction with respect to the scaled dose x is exp(−x), which is the free fraction. -/
theorem fixed_pair_coverage_rate_eq_exp_neg_dose (x : ℝ) (hx : 0 < x) :
    deriv (fun x ↦ 1 - exp (-x)) x = exp (-x) := by
  have hder : HasDerivAt (fun x ↦ 1 - exp (-x)) _ x :=
    (hasDerivAt_id' _).fun_neg.exp.const_sub 1
  rw [hder.deriv]
  ring

/-- For randomly redistributed atoms, the scaled dose times the derivative of the occupied fraction with respect to it equals q(1 − q) at the dose that leaves the fraction q free. This product is the change in coverage per small relative change in scaled dose. -/
theorem random_site_sensitivity_at_free_fraction (q : ℝ) (hq : 0 < q) (hne : 1 + (1 / q - 1) ≠ 0) :
    (1 / q - 1) * deriv (fun x ↦ x / (1 + x)) (1 / q - 1) = q * (1 - q) := by
  have hder : HasDerivAt (fun x ↦ x / (1 + x)) _ (1 / q - 1) :=
    (hasDerivAt_id' _).fun_div ((hasDerivAt_id' _).const_add 1) (by positivity)
  rw [hder.deriv]
  field_simp
  ring

end ChlorineCoverageOfSiForRandom
